import Mathlib

/-!
# Capture and emission of a donor through an excited level

A donor in a semiconductor is ionised, in its ground level (0) or in an excited level (1). Free electrons of concentration m obey Boltzmann statistics and share the temperature T with the lattice.

G0 and G1 are the degeneracies of the levels, u0 and u1 their binding energies divided by kT, and Nb is the effective density of states of the conduction band. p0 and p1 are the capture coefficients into the levels, se0 and se1 the thermal emission rates from them to the band. a is the decay rate from the excited to the ground level, sx the thermal excitation rate back up, and sxw the same rate without the factor G1/G0. w0 and w1 are the equilibrium populations of the levels divided by the ionised fraction.

With the excited population taken as steady, the effective capture coefficient is p0 + p1·a/(a + se1) and the effective emission rate se0 + sx·se1/(a + se1).
-/

open Real

namespace CaptureAndEmissionOfADonor

/-- At the equilibrium populations, the ground level gains electrons by capture and by decay from the excited level at the same total rate as it loses them by emission and excitation. -/
theorem ground_level_balance_at_equilibrium (p0 a m Nb G0 G1 u0 u1 se0 sx w0 w1 : ℝ) (hp0 : 0 < p0) (ha : 0 < a) (hm : 0 < m)
    (hNb : 0 < Nb) (hG0 : 0 < G0) (hG1 : 0 < G1) (hu0 : 0 < u0) (hu1 : 0 < u1)
    (ese0 : se0 = p0 * Nb / G0 * exp (-u0)) (esx : sx = a * G1 / G0 * exp (-(u0 - u1)))
    (ew0 : w0 = G0 * m / Nb * exp u0) (ew1 : w1 = G1 * m / Nb * exp u1) :
    p0 * m + a * w1 = (se0 + sx) * w0 := by
  subst ew1 ew0 esx ese0
  simp only [Real.exp_add, Real.exp_sub, Real.exp_neg]
  field_simp

/-- At the equilibrium populations, the excited level gains electrons by capture and by excitation from the ground level at the same total rate as it loses them by emission and decay. -/
theorem excited_level_balance_at_equilibrium (p1 a m Nb G0 G1 u0 u1 se1 sx w0 w1 : ℝ) (hp1 : 0 < p1) (ha : 0 < a) (hm : 0 < m)
    (hNb : 0 < Nb) (hG0 : 0 < G0) (hG1 : 0 < G1) (hu0 : 0 < u0) (hu1 : 0 < u1)
    (ese1 : se1 = p1 * Nb / G1 * exp (-u1)) (esx : sx = a * G1 / G0 * exp (-(u0 - u1)))
    (ew0 : w0 = G0 * m / Nb * exp u0) (ew1 : w1 = G1 * m / Nb * exp u1) :
    p1 * m + sx * w0 = (se1 + a) * w1 := by
  subst ew1 ew0 esx ese1
  simp only [Real.exp_add, Real.exp_sub, Real.exp_neg]
  field_simp

/-- The effective emission rate divided by the effective capture coefficient equals Nb/G0·exp(−u0), the detailed-balance ratio of the ground level alone. -/
theorem effective_emission_capture_ratio (p0 p1 a Nb G0 G1 u0 u1 se0 se1 sx : ℝ) (hp0 : 0 < p0) (hp1 : 0 < p1) (ha : 0 < a)
    (hNb : 0 < Nb) (hG0 : 0 < G0) (hG1 : 0 < G1) (hu0 : 0 < u0) (hu1 : 0 < u1)
    (ese0 : se0 = p0 * Nb / G0 * exp (-u0)) (ese1 : se1 = p1 * Nb / G1 * exp (-u1))
    (esx : sx = a * G1 / G0 * exp (-(u0 - u1))) :
    (se0 + sx * se1 / (a + se1)) / (p0 + p1 * a / (a + se1)) = Nb / G0 * exp (-u0) := by
  subst esx ese1 ese0
  simp only [Real.exp_add, Real.exp_sub, Real.exp_neg]
  field_simp

/-- With sxw as the excitation rate, the ratio of effective emission to effective capture is Nb/G0·exp(−u0) multiplied by (p0 + (G0/G1)·p1·a/(a + se1)) / (p0 + p1·a/(a + se1)). -/
theorem emission_capture_ratio_without_degeneracy_factor (p0 p1 a Nb G0 G1 u0 u1 se0 se1 sxw : ℝ) (hp0 : 0 < p0) (hp1 : 0 < p1) (ha : 0 < a)
    (hNb : 0 < Nb) (hG0 : 0 < G0) (hG1 : 0 < G1) (hu0 : 0 < u0) (hu1 : 0 < u1)
    (ese0 : se0 = p0 * Nb / G0 * exp (-u0)) (ese1 : se1 = p1 * Nb / G1 * exp (-u1))
    (esxw : sxw = a * exp (-(u0 - u1))) :
    (se0 + sxw * se1 / (a + se1)) / (p0 + p1 * a / (a + se1)) = Nb / G0 * exp (-u0) * (p0 + G0 / G1 * p1 * a / (a + se1)) / (p0 + p1 * a / (a + se1)) := by
  subst esxw ese1 ese0
  simp only [Real.exp_add, Real.exp_sub, Real.exp_neg]
  field_simp

end CaptureAndEmissionOfADonor
